import Mathlib

/-!
# Van der Waals fluid: steps toward the latent heat near the critical point

A pure fluid obeys the van der Waals equation, with critical temperature T_c, critical pressure p_c and critical molar volume v_c = 3RT_c/(8p_c), where R is the gas constant. In the reduced volume V = v/v_c and reduced temperature th = T/T_c, the reduced pressure P = p/p_c is P = 8·th/(3V − 1) − 3/V².

Just below the critical point, let u = 1 − th > 0 and V = 1 + w, counting w as of order √u. Then P = 1 − 4u + 6uw − (3/2)w³ + O(u²). To this order, the equal-area rule places the coexisting liquid and gas at the nonzero roots of 6uw − (3/2)w³.

The latent heat is T times the entropy jump, found by integrating the Maxwell relation (∂s/∂v)_T = (∂p/∂T)_v from liquid to gas, with s the molar entropy.
-/

open Real

namespace VanDerWaalsFluidStepsToward

/-- For u > 0, the reduced volume offset w = 2√u, the leading-order value for the coexisting gas, makes the w-dependent part 6uw − (3/2)w³ of the expanded isotherm vanish. -/
theorem gas_volume_offset_is_root_of_cubic (u : ℝ) (hu : 0 < u) :
    6 * u * (2 * √u) - 3 * (2 * √u) ^ 3 / 2 = 0 := by
  field_simp
  rw [Real.sq_sqrt (by positivity)]
  ring

/-- For positive th and positive V ≠ 1/3, 3/8 times the derivative of the reduced van der Waals pressure with respect to th at fixed V equals 1/(V − 1/3). This is (∂p/∂T)_v = R/(v − v_c/3) in reduced variables. -/
theorem reduced_pressure_temperature_derivative_at_fixed_volume (V th : ℝ) (hV : 0 < V) (hth : 0 < th) (hne : 3 * V - 1 ≠ 0) (hne1 : V - 1 / 3 ≠ 0) :
    3 * deriv (fun th ↦ 8 * th / (3 * V - 1) - 3 / V ^ 2) th / 8 = 1 / (V - 1 / 3) := by
  have hder : HasDerivAt (fun th ↦ 8 * th / (3 * V - 1) - 3 / V ^ 2) _ th :=
    (((hasDerivAt_id' _).const_mul 8).div_const (3 * V - 1)).sub_const (3 / V ^ 2)
  rw [hder.deriv]
  field_simp

end VanDerWaalsFluidStepsToward
